import Mathlib

/-!
# Optimum setup time and minimum delay of a sense-amplifier flip-flop

A sense-amplifier flip-flop samples a data ramp a time us after its zero crossing at the sense nodes. The sample seeds a linear, noiseless cross-coupled pair, whose voltage grows exponentially with time constant ts (node capacitance over regenerative conductance) until it reaches a firing level VL. The time Ks is VL divided by the ramp's slope. Both ts and Ks are positive, and fixed delays are omitted throughout.

For 0 < us ≤ Ks, the clock-to-output delay is ts·ln(Ks/us) and the data-to-output delay is us + ts·ln(Ks/us). For Ks > ts, the latter has its minimum ts·(1 + ln(Ks/ts)) at us = ts.

If the seed instead settles exponentially toward Vm ≤ VL with time constant θ, the minimum is ts·ln(VL/Vm) + P, where P = θ·ln(1 + ts/θ) + ts·ln(1 + θ/ts).
-/

open Real

namespace OptimumSetupTimeAndMinimumDelay

/-- The clock-to-output delay ts·ln(Ks/us) has slope −1 with respect to us at us = ts. -/
theorem clock_to_output_slope_eq_neg_one_at_time_constant (ts Ks : ℝ) (hts : 0 < ts) (hKs : 0 < Ks) :
    deriv (fun us ↦ ts * log (Ks / us)) ts = -1 := by
  have hder : HasDerivAt (fun us ↦ ts * log (Ks / us)) _ ts :=
    (((hasDerivAt_const _ Ks).fun_div (hasDerivAt_id' _) (by positivity)).log (by positivity)).const_mul ts
  rw [hder.deriv]
  field_simp
  ring

/-- The data-to-output delay Ks at the corner us = Ks, minus the stationary value ts·(1 + ln(Ks/ts)), equals ts·(k − 1 − ln k) with k = Ks/ts. -/
theorem corner_delay_sub_stationary_delay (ts Ks : ℝ) (hts : 0 < ts) (hKs : 0 < Ks) :
    Ks - ts * (1 + log (Ks / ts)) = ts * (Ks / ts - 1 - log (Ks / ts)) := by
  field_simp
  ring

/-- At fixed Ks, the expression ts·(1 + ln(Ks/ts)) for the optimum data-to-output delay has derivative ln(Ks/ts) with respect to the regeneration time constant ts. -/
theorem optimum_delay_deriv_time_constant (ts Ks : ℝ) (hts : 0 < ts) (hKs : 0 < Ks) :
    deriv (fun ts ↦ ts * (1 + log (Ks / ts))) ts = log (Ks / ts) := by
  have hder : HasDerivAt (fun ts ↦ ts * (1 + log (Ks / ts))) _ ts :=
    (hasDerivAt_id' _).fun_mul ((((hasDerivAt_const _ Ks).fun_div (hasDerivAt_id' _) (by positivity)).log (by positivity)).const_add 1)
  rw [hder.deriv]
  field_simp
  ring

/-- At fixed ts, Ks times the derivative of the optimum-delay expression ts·(1 + ln(Ks/ts)) with respect to Ks, that is, its sensitivity to ln Ks, equals ts. -/
theorem optimum_delay_sensitivity_to_log_ramp_time (ts Ks : ℝ) (hts : 0 < ts) (hKs : 0 < Ks) :
    Ks * deriv (fun Ks ↦ ts * (1 + log (Ks / ts))) Ks = ts := by
  have hder : HasDerivAt (fun Ks ↦ ts * (1 + log (Ks / ts))) _ Ks :=
    ((((hasDerivAt_id' _).div_const ts).log (by positivity)).const_add 1).const_mul ts
  rw [hder.deriv]
  field_simp

/-- When the settling time constant θ equals the regeneration time constant ts, the term P of the minimum data-to-output delay equals 2·ts·ln 2. -/
theorem settling_delay_term_at_equal_time_constants (ts : ℝ) (hts : 0 < ts) :
    ts * log (1 + ts / ts) + ts * log (1 + ts / ts) = 2 * ts * log 2 := by
  field_simp
  ring

end OptimumSetupTimeAndMinimumDelay
